import Mathlib

/-!
# Prefactor of the Anomalous Maki–Thompson Conductivity of a Thin Film

A thin diffusive metal film with magnetic impurities is slightly above its superconducting transition. Thermal fluctuations of the pair field, uniform across the thickness, add the anomalous Maki–Thompson term to its conductivity. This term is a prefactor times ln(ε/γ)/(ε − γ), where ε is the dimensionless cost of a uniform pair fluctuation and γ the dimensionless pair-breaking strength, both much smaller than 1. The prefactor is collected once from an overlap of correlations in real space and once from a sum over wave numbers.

ch is the magnitude of the electron charge, N1 the density of states per spin, energy and volume, D1 the diffusion coefficient, hb the reduced Planck constant ħ, kT1 the thermal energy k_BT, and d1 the film thickness. X1 is the squared length ξ² that multiplies q² in the cost ε + ξ²q² of a pair fluctuation of wave number q. In the sum over wave numbers it is written out as π·hb·D1/(8·kT1).
-/

open Real

namespace PrefactorOfTheAnomalousMakiThompson

/-- The normal conductivity 2·ch²·N1·D1, multiplied by the coefficients of the energy integral, the pair diffusion, the thermal pair correlations and their overlap in the plane, equals ch²/(8·hb·d1). -/
theorem real_space_prefactor_eq (ch N1 D1 hb kT1 d1 X1 : ℝ) (hch : 0 < ch) (hN1 : 0 < N1) (hD1 : 0 < D1) (hhb : 0 < hb)
    (hkT1 : 0 < kT1) (hd1 : 0 < d1) (hX1 : 0 < X1) :
    2 * ch ^ 2 * N1 * D1 * (π / (4 * hb * kT1)) * (1 / (2 * π * D1)) * (kT1 / (2 * π * N1 * d1 * X1)) * 2 * π * (X1 / 2) = ch ^ 2 / (8 * hb * d1) := by
  field_simp
  ring

/-- The coefficients of the conductivity per mode, the mean square pair field, the inverse pair-breaking energy and the sum over wave numbers combine to ch²/(8·hb·d1). -/
theorem wave_number_sum_prefactor_eq (ch N1 D1 hb kT1 d1 : ℝ) (hch : 0 < ch) (hN1 : 0 < N1) (hD1 : 0 < D1) (hhb : 0 < hb)
    (hkT1 : 0 < kT1) (hd1 : 0 < d1) :
    π * ch ^ 2 * N1 * D1 / (2 * kT1) * (kT1 / N1) * (π / (8 * kT1)) / (4 * π * d1 * (π * hb * D1 / (8 * kT1))) = ch ^ 2 / (8 * hb * d1) := by
  field_simp
  ring

end PrefactorOfTheAnomalousMakiThompson
